import Mathlib

/-!
# Switched capacitance of a segmented DRAM bit line

A DRAM bit line serves n cells, one per row, and is cut into n/m equal segments of m cells. Each segment joins a global line through its own switch, and one switch is closed during an access. There are three positive, voltage-independent capacitances to ground: a is the load of one cell on its segment (local wire included, storage capacitor excluded), b is the load of one switch, open or closed, on the global line, and g is the load of the global wire per row. The selected segment, all switches and the global wire charge in parallel, so the switched capacitance is taken to be C(m) = m·a + n·b/m + n·g. In the array m divides n; the theorem for general n treats both as positive real numbers. The four-cell theorems set n = 4 and m = 1, 2 or 4.
-/

open Real

namespace SwitchedCapacitanceOfASegmentedDram

/-- A four-cell line cut into four segments of one cell has switched capacitance C(1) = a + 4b + 4g. -/
theorem four_cell_capacitance_length_one (a b g : ℝ) (ha : 0 < a) (hb : 0 < b) (hg : 0 < g) :
    1 * a + 4 * b / 1 + 4 * g = a + 4 * b + 4 * g := by
  ring

/-- A four-cell line cut into two segments of two cells has switched capacitance C(2) = 2a + 2b + 4g. -/
theorem four_cell_capacitance_length_two (a b g : ℝ) (ha : 0 < a) (hb : 0 < b) (hg : 0 < g) :
    2 * a + 4 * b / 2 + 4 * g = 2 * a + 2 * b + 4 * g := by
  ring

/-- A four-cell line with a single segment of four cells has switched capacitance C(4) = 4a + b + 4g. -/
theorem four_cell_capacitance_length_four (a b g : ℝ) (ha : 0 < a) (hb : 0 < b) (hg : 0 < g) :
    4 * a + 4 * b / 4 + 4 * g = 4 * a + b + 4 * g := by
  ring

/-- For four cells, C(1) − C(2) = 2b − a, independent of the wire load g. -/
theorem four_cell_capacitance_length_one_minus_length_two (a b g : ℝ) (ha : 0 < a) (hb : 0 < b) (hg : 0 < g) :
    1 * a + 4 * b / 1 + 4 * g - (2 * a + 4 * b / 2 + 4 * g) = 2 * b - a := by
  ring

/-- For four cells, C(4) − C(2) = 2a − b, independent of the wire load g. -/
theorem four_cell_capacitance_length_four_minus_length_two (a b g : ℝ) (ha : 0 < a) (hb : 0 < b) (hg : 0 < g) :
    4 * a + 4 * b / 4 + 4 * g - (2 * a + 4 * b / 2 + 4 * g) = 2 * a - b := by
  ring

/-- For a line of n cells, doubling the segment length from m to 2m changes the switched capacitance by C(2m) − C(m) = (a/m)·(m² − n·b/(2a)), independent of the wire load g. -/
theorem capacitance_change_on_doubling_segment_length (a b g n m : ℝ) (ha : 0 < a) (hb : 0 < b) (hg : 0 < g) (hn : 0 < n) (hm : 0 < m) :
    2 * m * a + n * b / (2 * m) + n * g - (m * a + n * b / m + n * g) = a / m * (m ^ 2 - n * b / a / 2) := by
  field_simp
  ring

end SwitchedCapacitanceOfASegmentedDram
